import Mathlib

/-!
# Optimum bromine content of a chain-scission resist for soft X-rays

A brominated resist film of thickness d and fixed density ρ absorbs X-rays by the Beer–Lambert law, with constant absorption coefficient a. Es is the incident energy per area and z the depth. Chain scissions are proportional to the locally absorbed energy. At fixed scission yield, the exposure needed to reach a target molar mass at the bottom is proportional to exp(u)/u, where u = a·d is the optical thickness.

Mass absorption coefficients add by mass fraction, so u = v0 + bs·w, where w is the bromine mass fraction, v0 = ρdμ_R and bs = ρd(μ_Br − μ_R); μ_Br and μ_R belong to bromine and the remainder. If the yield is multiplied by 1 + ks·w, the required exposure relative to the fixed-yield minimum is exp(u − 1)/[u(1 + ks·w)]. Finally, ps stands for bs/ks − v0. All variables are taken positive.
-/

open Real

namespace OptimumBromineContentOfAChain

/-- The energy absorbed per volume at depth z, which is minus the depth derivative of the transmitted energy per area Es·exp(−a·z), equals a·Es·exp(−a·z). -/
theorem absorbed_energy_density_beer_lambert (z a Es : ℝ) (hz : 0 < z) (ha : 0 < a) (hEs : 0 < Es) :
    -deriv (fun z ↦ Es * exp ((-a) * z)) z = a * Es * exp ((-a) * z) := by
  have hder : HasDerivAt (fun z ↦ Es * exp ((-a) * z)) _ z :=
    ((hasDerivAt_id' _).const_mul (-a)).exp.const_mul Es
  rw [hder.deriv]
  ring

/-- The factor exp(u)/u of the required exposure at fixed yield has the derivative exp(u)(u − 1)/u² with respect to the optical thickness u. -/
theorem deriv_exposure_factor_wrt_optical_thickness (u : ℝ) (hu : 0 < u) :
    deriv (fun u ↦ exp u / u) u = exp u * (u - 1) / u ^ 2 := by
  have hder : HasDerivAt (fun u ↦ exp u / u) _ u :=
    (hasDerivAt_id' _).exp.fun_div (hasDerivAt_id' _) (by positivity)
  rw [hder.deriv]
  ring

/-- With a yield proportional to 1 + ks·w, the logarithm of the relative required exposure has the derivative bs(1 − 1/u) − ks/(1 + ks·w) with respect to the bromine mass fraction w, where u = v0 + bs·w. -/
theorem deriv_log_exposure_wrt_bromine_fraction (bs ks v0 w : ℝ) (hbs : 0 < bs) (hks : 0 < ks) (hv0 : 0 < v0) (hw : 0 < w) :
    deriv (fun w ↦ log (exp (v0 + bs * w - 1) / ((v0 + bs * w) * (1 + ks * w)))) w = bs * (1 - 1 / (v0 + bs * w)) - ks / (1 + ks * w) := by
  have hder : HasDerivAt (fun w ↦ log (exp (v0 + bs * w - 1) / ((v0 + bs * w) * (1 + ks * w)))) _ w :=
    (((((hasDerivAt_id' _).const_mul bs).const_add v0).sub_const 1).exp.fun_div ((((hasDerivAt_id' _).const_mul bs).const_add v0).fun_mul (((hasDerivAt_id' _).const_mul ks).const_add 1)) (by positivity)).log (by positivity)
  rw [hder.deriv]
  field_simp
  ring

/-- The yield factor 1 + ks·w equals (ks/bs)(u + ps), where u = v0 + bs·w and ps = bs/ks − v0. -/
theorem yield_factor_in_terms_of_optical_thickness (bs ks v0 w : ℝ) (hbs : 0 < bs) (hks : 0 < ks) (hv0 : 0 < v0) (hw : 0 < w) :
    ks / bs * (v0 + bs * w + (bs / ks - v0)) = 1 + ks * w := by
  field_simp
  ring

/-- The difference of the two sides of the stationarity condition (u − 1)(u + ps) = u for the composition-dependent yield equals the quadratic u² + (ps − 2)u − ps. -/
theorem stationarity_expression_expands_to_quadratic (u ps : ℝ) (hu : 0 < u) (hps : 0 < ps) :
    (u - 1) * (u + ps) - u = u ^ 2 + (ps - 2) * u - ps := by
  ring

end OptimumBromineContentOfAChain
